import Mathlib

/-!
# Step velocities on a vicinal surface with asymmetric adatom attachment

A vicinal surface carries straight, parallel steps. Deposited adatoms diffuse on the terraces with a quasi-static density and attach to the steps, without desorption, island nucleation or crossing of steps without attachment. G is the deposition flux per area and time, and s the area each attached adatom adds to the upper terrace. The attachment lengths dp and dm are the diffusion coefficient divided by the kinetic coefficient for attachment from the lower and from the upper terrace, respectively.

A terrace of width l contributes s·G·l·(l/2 + dm)/(l + dp + dm) to the velocity of the step behind it, for which it is the lower terrace, and s·G·l·(l/2 + dp)/(l + dp + dm) to that of the step ahead. For widths alternating between l + w and l − w, flow is the first contribution minus the second at width l + w, minus the same difference at l − w; it equals −dw/dt.
-/

open Real

namespace StepVelocitiesOnAVicinalSurface

/-- The velocity contribution of a terrace to the step behind it minus its contribution to the step ahead has the derivative s·G·(dm² − dp²)/(l + dp + dm)² with respect to the terrace width l. -/
theorem deriv_step_velocity_contribution_difference (l dp dm s G : ℝ) (hl : 0 < l) (hdp : 0 < dp) (hdm : 0 < dm) (hs : 0 < s) :
    deriv (fun l ↦ s * G * l * (l / 2 + dm) / (l + dp + dm) - s * G * l * (l / 2 + dp) / (l + dp + dm)) l = s * G * (dm ^ 2 - dp ^ 2) / (l + dp + dm) ^ 2 := by
  have hder : HasDerivAt (fun l ↦ s * G * l * (l / 2 + dm) / (l + dp + dm) - s * G * l * (l / 2 + dp) / (l + dp + dm)) _ l :=
    ((((hasDerivAt_id' _).const_mul (s * G)).fun_mul (((hasDerivAt_id' _).div_const 2).add_const dm)).fun_div (((hasDerivAt_id' _).add_const dp).add_const dm) (by positivity)).fun_sub ((((hasDerivAt_id' _).const_mul (s * G)).fun_mul (((hasDerivAt_id' _).div_const 2).add_const dp)).fun_div (((hasDerivAt_id' _).add_const dp).add_const dm) (by positivity))
  rw [hder.deriv]
  ring

/-- For terrace widths alternating between l + w and l − w, flow equals 2·s·G·(dm² − dp²)·w/((l + dp + dm)² − w²). -/
theorem alternating_terrace_flow_eq (l dp dm s w G flow : ℝ) (hl : 0 < l) (hdp : 0 < dp) (hdm : 0 < dm) (hs : 0 < s)
    (hw : 0 < w) (hne : l - w + dp + dm ≠ 0) (hne1 : (l + dp + dm) ^ 2 - w ^ 2 ≠ 0)
    (eflow : flow = s * G * (l + w) * ((l + w) / 2 + dm) / (l + w + dp + dm) - s * G * (l + w) * ((l + w) / 2 + dp) / (l + w + dp + dm) - (s * G * (l - w) * ((l - w) / 2 + dm) / (l - w + dp + dm) - s * G * (l - w) * ((l - w) / 2 + dp) / (l - w + dp + dm))) :
    flow = 2 * s * G * (dm ^ 2 - dp ^ 2) * w / ((l + dp + dm) ^ 2 - w ^ 2) := by
  subst eflow
  field_simp
  ring

end StepVelocitiesOnAVicinalSurface
